import Mathlib

/-!
# Gas slip and the speed of a wafer bonding front

A bonding front moving at speed V between two wafers drives a dilute, isothermal gas along a flat channel of height H and length L, with first-order wall slip and local mean free path b/p (b constant, p pressure). The velocity profile is u(z) = grad/(2·visc)·[z(hh−z)+lam·hh], where z runs across the gap, hh = H, lam is the local mean free path, grad = −dp/dx along the channel, and visc is the viscosity μ.

With driving energy W per bonded area and chamber pressure pₐ, mass and energy balance give V/V₀ = 1+(6b/W)·ln(1+W/(H·pₐ)), taken here as given; V₀ = WH/(12μL) is the speed without slip. Further, r = pₐ, and w = W/H is the overpressure at the front. The coefficient g is 6b/W in the chamber-pressure theorem and 6b/H in the driving-energy theorem.
-/

open Real

namespace GasSlipAndTheSpeedOf

/-- At the wall z = 0, the gas velocity u equals the mean free path times du/dz. -/
theorem velocity_profile_satisfies_slip_at_lower_wall (hh lam grad visc : ℝ) (hhh : 0 < hh) (hlam : 0 < lam) (hgrad : 0 < grad)
    (hvisc : 0 < visc) :
    grad / (2 * visc) * (0 * (hh - 0) + lam * hh) = lam * deriv (fun z ↦ grad / (2 * visc) * (z * (hh - z) + lam * hh)) 0 := by
  have hder : HasDerivAt (fun z ↦ grad / (2 * visc) * (z * (hh - z) + lam * hh)) _ 0 :=
    (((hasDerivAt_id' _).fun_mul ((hasDerivAt_id' _).const_sub hh)).add_const (lam * hh)).const_mul (grad / (2 * visc))
  rw [hder.deriv]
  ring

/-- At the wall z = H, the gas velocity u equals minus the mean free path times du/dz. -/
theorem velocity_profile_satisfies_slip_at_upper_wall (hh lam grad visc : ℝ) (hhh : 0 < hh) (hlam : 0 < lam) (hgrad : 0 < grad)
    (hvisc : 0 < visc) :
    grad / (2 * visc) * (hh * (hh - hh) + lam * hh) = (-lam) * deriv (fun z ↦ grad / (2 * visc) * (z * (hh - z) + lam * hh)) hh := by
  have hder : HasDerivAt (fun z ↦ grad / (2 * visc) * (z * (hh - z) + lam * hh)) _ hh :=
    (((hasDerivAt_id' _).fun_mul ((hasDerivAt_id' _).const_sub hh)).add_const (lam * hh)).const_mul (grad / (2 * visc))
  rw [hder.deriv]
  ring

/-- For the speed ratio V/V₀ = 1 + g·ln(1 + w/r), with g = 6b/W, minus the chamber pressure r times the derivative with respect to r equals g·w/(r + w). In physical symbols this is 6b/[H(pₐ + W/H)]. -/
theorem speed_ratio_sensitivity_to_chamber_pressure (g w r : ℝ) (hg : 0 < g) (hw : 0 < w) (hr : 0 < r) :
    (-r) * deriv (fun r ↦ 1 + g * log (1 + w / r)) r = g * w / (r + w) := by
  have hder : HasDerivAt (fun r ↦ 1 + g * log (1 + w / r)) _ r :=
    (((((hasDerivAt_const _ w).fun_div (hasDerivAt_id' _) (by positivity)).const_add 1).log (by positivity)).const_mul g).const_add 1
  rw [hder.deriv]
  field_simp
  ring

/-- For the scaled front speed 12μLV/H² = w + g·ln(1 + w/r), with g = 6b/H, the overpressure w = W/H times the derivative with respect to w, at fixed g and r, equals w + g·w/(r + w). -/
theorem scaled_speed_sensitivity_to_driving_energy (g w r : ℝ) (hg : 0 < g) (hw : 0 < w) (hr : 0 < r) :
    w * deriv (fun w ↦ w + g * log (1 + w / r)) w = w + g * w / (r + w) := by
  have hder : HasDerivAt (fun w ↦ w + g * log (1 + w / r)) _ w :=
    (hasDerivAt_id' _).fun_add (((((hasDerivAt_id' _).div_const r).const_add 1).log (by positivity)).const_mul g)
  rw [hder.deriv]
  field_simp

end GasSlipAndTheSpeedOf
